import Mathlib

/-!
# The Lindemann–Hinshelwood falloff curve of a unimolecular reaction

A dilute gas A decomposes in a uniform, isothermal bath M by three steps: activation A+M → A*+M (coefficient k1s), deactivation A*+M → A+M (coefficient kms) and reaction A* → products (coefficient k2s). At bath number density m, the first-order rates are a = k1s·m, b = kms·m and c = k2s, with Ssum = a+b+c. The decay constants of the mass-action equations are the roots of χ(λ) = λ²−Ssum·λ+ac. The steady-state rate coefficient ac/(b+c) is called ku, or kM when written in terms of m; its high-pressure limit is k∞ = k1s·k2s/kms. The steady-state ratio [A*]/[A] is epsl = a/(b+c), and Pr = b/c is the reduced pressure. In a variant of the model, activation produces with equal probability two kinds of A*, reacting at rates c(1+d) and c(1−d).
-/

open Real

namespace TheLindemannHinshelwoodFalloffCurveOf

/-- The steady-state ratio epsl equals the rate coefficient ku divided by the reaction rate c of A*. -/
theorem steady_state_ratio_eq_rate_coefficient_div_reaction_rate (a b c epsl ku : ℝ) (ha : 0 < a) (hb : 0 < b) (hc : 0 < c) (eepsl : epsl = a / (b + c))
    (eku : ku = a * c / (b + c)) :
    epsl = ku / c := by
  subst eku eepsl
  field_simp

/-- The discriminant Ssum² − 4ac of the characteristic polynomial χ equals (a − c)² + b² + 2b(a + c). -/
theorem characteristic_discriminant_eq (a b c Ssum : ℝ) (ha : 0 < a) (hb : 0 < b) (hc : 0 < c) (eSsum : Ssum = a + b + c) :
    Ssum ^ 2 - 4 * a * c = (a - c) ^ 2 + b ^ 2 + 2 * b * (a + c) := by
  subst eSsum
  ring

/-- At the steady-state rate coefficient ku, the characteristic polynomial χ takes the value ku(ku − a). -/
theorem characteristic_polynomial_at_steady_state_coefficient (a b c ku : ℝ) (ha : 0 < a) (hb : 0 < b) (hc : 0 < c) (eku : ku = a * c / (b + c)) :
    ku ^ 2 - (a + b + c) * ku + a * c = ku * (ku - a) := by
  subst eku
  field_simp
  ring

/-- At ac/Ssum, the characteristic polynomial χ takes the value (ac/Ssum)². -/
theorem characteristic_polynomial_at_ac_div_rate_sum (a b c Ssum : ℝ) (ha : 0 < a) (hb : 0 < b) (hc : 0 < c) (eSsum : Ssum = a + b + c) :
    (a * c / Ssum) ^ 2 - (a + b + c) * (a * c / Ssum) + a * c = (a * c / Ssum) ^ 2 := by
  subst eSsum
  field_simp
  ring

/-- The rate ac/Ssum equals the steady-state rate coefficient ku divided by 1 + epsl. -/
theorem ac_div_rate_sum_eq_coefficient_div_one_add_ratio (a b c Ssum epsl ku : ℝ) (ha : 0 < a) (hb : 0 < b) (hc : 0 < c)
    (eSsum : Ssum = a + b + c) (eepsl : epsl = a / (b + c)) (eku : ku = a * c / (b + c)) :
    a * c / Ssum = ku / (1 + epsl) := by
  subst eku eepsl eSsum
  field_simp
  ring

/-- At the bath density Pr·k2s/kms, which corresponds to the reduced pressure Pr, the steady-state rate coefficient divided by k∞ equals Pr/(1 + Pr). -/
theorem reduced_falloff_curve (Pr k1s kms k2s : ℝ) (hPr : 0 < Pr) (hk1s : 0 < k1s) (hkms : 0 < kms) (hk2s : 0 < k2s) :
    k1s * k2s * (Pr * k2s / kms) / (kms * (Pr * k2s / kms) + k2s) / (k1s * k2s / kms) = Pr / (1 + Pr) := by
  field_simp
  ring

/-- The steady-state ratio [A*]/[A] divided by its equilibrium value a/b equals 1 − c/(b + c), the probability that an energised molecule is deactivated before it reacts. -/
theorem depletion_ratio_eq_deactivation_probability (a b c epsl : ℝ) (ha : 0 < a) (hb : 0 < b) (hc : 0 < c) (eepsl : epsl = a / (b + c)) :
    epsl / (a / b) = 1 - c / (b + c) := by
  subst eepsl
  field_simp
  ring

/-- At the bath density k2s/kms, the steady-state rate coefficient is half of its high-pressure limit k∞. -/
theorem rate_coefficient_at_falloff_centre_eq_half_limit (k1s kms k2s : ℝ) (hk1s : 0 < k1s) (hkms : 0 < kms) (hk2s : 0 < k2s) :
    k1s * k2s * (k2s / kms) / (kms * (k2s / kms) + k2s) = k1s * k2s / (2 * kms) := by
  field_simp
  ring

/-- The reciprocal rate coefficient is 1/kM = 1/k∞ + 1/(k1s·m), a straight line in 1/m with intercept 1/k∞ and slope 1/k1s. -/
theorem reciprocal_rate_coefficient_linear_in_reciprocal_density (m k1s kms k2s kM : ℝ) (hm : 0 < m) (hk1s : 0 < k1s) (hkms : 0 < kms) (hk2s : 0 < k2s)
    (ekM : kM = k1s * k2s * m / (kms * m + k2s)) :
    1 / kM = kms / (k1s * k2s) + 1 / (k1s * m) := by
  subst ekM
  field_simp

/-- The local order of the reaction in the bath gas, (m/kM)·dkM/dm, equals 1/(1 + kms·m/k2s), where kms·m/k2s is the reduced pressure. -/
theorem local_order_in_bath_gas (m k1s kms k2s kM : ℝ) (hm : 0 < m) (hk1s : 0 < k1s) (hkms : 0 < kms) (hk2s : 0 < k2s)
    (ekM : kM = k1s * k2s * m / (kms * m + k2s)) :
    m * deriv (fun m ↦ k1s * k2s * m / (kms * m + k2s)) m / kM = 1 / (1 + kms * m / k2s) := by
  subst ekM
  have hder : HasDerivAt (fun m ↦ k1s * k2s * m / (kms * m + k2s)) _ m :=
    ((hasDerivAt_id' _).const_mul (k1s * k2s)).fun_div (((hasDerivAt_id' _).const_mul kms).add_const k2s) (by positivity)
  rw [hder.deriv]
  field_simp
  ring

/-- With two equally likely kinds of A*, the probability that an activation leads to reaction equals 1 when the deactivation rate b is zero. -/
theorem two_kinds_reaction_probability_without_deactivation (c d : ℝ) (hc : 0 < c) (hd : 0 < d) (hne : 0 + c * (1 + d) ≠ 0)
    (hne1 : 0 + c * (1 - d) ≠ 0) :
    (c * (1 + d) / (0 + c * (1 + d)) + c * (1 - d) / (0 + c * (1 - d))) / 2 = 1 := by
  field_simp
  ring

/-- With two equally likely kinds of A*, the probability that an activation leads to reaction equals (2 − d²)/(4 − d²) at b = c, that is, at reduced pressure 1. -/
theorem two_kinds_reaction_probability_at_unit_reduced_pressure (c d : ℝ) (hc : 0 < c) (hd : 0 < d) (hne : c + c * (1 - d) ≠ 0) (hne1 : 4 - d ^ 2 ≠ 0) :
    (c * (1 + d) / (c + c * (1 + d)) + c * (1 - d) / (c + c * (1 - d))) / 2 = (2 - d ^ 2) / (4 - d ^ 2) := by
  grind

end TheLindemannHinshelwoodFalloffCurveOf
